import Mathlib

/-!
# Anisotropy energy of a cubic ferromagnet as an average over three axes

A uniformly magnetized cubic crystal has no applied field, and shape and surface terms are left out. Through sixth order in the direction cosines of the magnetization, its anisotropy energy density, measured from a direction-independent constant, is k1·p + k2·q, with k1 and k2 the first and second anisotropy constants.

The direction cosines along the cube axes are a1, a2 and a3. The angle th is measured from cube axis 3, and ph is the azimuth about it, measured from cube axis 1. The sum of the pairwise products of the squared cosines is p, and the product of all three squares is q. The squares themselves are x1, x2 and x3, and px and qx are p and q written in them.

The weights of the ⟨100⟩, ⟨110⟩ and ⟨111⟩ axes are 1 − 4p + 9q, 4(p − 9q) and 27q.
-/

open Real

namespace AnisotropyEnergyOfACubicFerromagnet

/-- Along ⟨100⟩, where the squared direction cosines are 1, 0 and 0, the anisotropy energy density is zero. -/
theorem anisotropy_energy_along_100 (k1 k2 : ℝ) :
    k1 * (1 * 0 + 0 * (1 - 1 - 0) + (1 - 1 - 0) * 1) + k2 * (1 * 0 * (1 - 1 - 0)) = 0 := by
  ring

/-- Along ⟨110⟩, where the squared direction cosines are 1/2, 1/2 and 0, the anisotropy energy density is k1/4. -/
theorem anisotropy_energy_along_110 (k1 k2 : ℝ) :
    k1 * (1 / 2 * (1 / 2) + 1 / 2 * (1 - 1 / 2 - 1 / 2) + (1 - 1 / 2 - 1 / 2) * (1 / 2)) + k2 * (1 / 2 * (1 / 2) * (1 - 1 / 2 - 1 / 2)) = k1 / 4 := by
  ring

/-- Along ⟨111⟩, where the squared direction cosines are all 1/3, the anisotropy energy density is k1/3 + k2/27. -/
theorem anisotropy_energy_along_111 (k1 k2 : ℝ) :
    k1 * (1 / 3 * (1 / 3) + 1 / 3 * (1 - 1 / 3 - 1 / 3) + (1 - 1 / 3 - 1 / 3) * (1 / 3)) + k2 * (1 / 3 * (1 / 3) * (1 - 1 / 3 - 1 / 3)) = k1 / 3 + k2 / 27 := by
  ring

/-- The weights of the ⟨100⟩, ⟨110⟩ and ⟨111⟩ axes add up to 1 for every direction of the magnetization. -/
theorem axis_weights_sum_to_one (th ph a1 a2 a3 p q : ℝ) (ea1 : a1 = sin th * cos ph) (ea2 : a2 = sin th * sin ph)
    (ea3 : a3 = cos th) (ep : p = a1 ^ 2 * a2 ^ 2 + a2 ^ 2 * a3 ^ 2 + a3 ^ 2 * a1 ^ 2)
    (eq : q = a1 ^ 2 * a2 ^ 2 * a3 ^ 2) :
    1 - 4 * p + 9 * q + 4 * (p - 9 * q) + 27 * q = 1 := by
  subst eq ep ea3 ea2 ea1
  ring

/-- For every direction of the magnetization, the anisotropy energy density is the weight of ⟨110⟩ times its energy k1/4 plus the weight of ⟨111⟩ times its energy k1/3 + k2/27. The ⟨100⟩ axis adds no term because its energy is zero. -/
theorem anisotropy_energy_eq_weighted_axis_energies (th ph k1 k2 a1 a2 a3 p q : ℝ) (ea1 : a1 = sin th * cos ph) (ea2 : a2 = sin th * sin ph)
    (ea3 : a3 = cos th) (ep : p = a1 ^ 2 * a2 ^ 2 + a2 ^ 2 * a3 ^ 2 + a3 ^ 2 * a1 ^ 2)
    (eq : q = a1 ^ 2 * a2 ^ 2 * a3 ^ 2) :
    k1 * p + k2 * q = 4 * (p - 9 * q) * k1 / 4 + 27 * q * (k1 / 3 + k2 / 27) := by
  subst eq ep ea3 ea2 ea1
  ring

/-- A quarter of the ⟨110⟩ weight, px − 9qx, equals the sum of each squared cosine times the squared difference of the other two. Here x1 and x2 are positive and the three squared cosines add up to 1. -/
theorem weight_110_quarter_eq_sum_of_weighted_squares (x1 x2 x3 px qx : ℝ) (hx1 : 0 < x1) (hx2 : 0 < x2) (ex3 : x3 = 1 - x1 - x2)
    (epx : px = x1 * x2 + x2 * x3 + x3 * x1) (eqx : qx = x1 * x2 * x3) :
    px - 9 * qx = x1 * (x2 - x3) ^ 2 + x2 * (x3 - x1) ^ 2 + x3 * (x1 - x2) ^ 2 := by
  subst eqx epx ex3
  ring

/-- The ⟨100⟩ weight, 1 − 4px + 9qx, equals the Schur sum, in which each squared cosine is multiplied by its differences from the other two. Here x1 and x2 are positive and the three squared cosines add up to 1. -/
theorem weight_100_eq_schur_sum (x1 x2 x3 px qx : ℝ) (hx1 : 0 < x1) (hx2 : 0 < x2) (ex3 : x3 = 1 - x1 - x2)
    (epx : px = x1 * x2 + x2 * x3 + x3 * x1) (eqx : qx = x1 * x2 * x3) :
    1 - 4 * px + 9 * qx = x1 * (x1 - x2) * (x1 - x3) + x2 * (x2 - x1) * (x2 - x3) + x3 * (x3 - x1) * (x3 - x2) := by
  subst eqx epx ex3
  ring

end AnisotropyEnergyOfACubicFerromagnet
